import Mathlib

/-!
# Surface waves on an elastic half-space: algebra of the two-wave solution

A wave with wavenumber k and speed v runs along x₁ on the traction-free surface of a homogeneous, linearly elastic orthotropic half-space x₂ > 0, with displacement in the x₁x₂ plane. It combines two partial waves with depth factors exp(−k·q1·x₂) and exp(−k·q2·x₂).

With density ρ and elastic constants Cᵢⱼ: e12, e22, e66 are C₁₂, C₂₂, C₆₆, and g22 is also C₂₂; ms = C₁₁ − ρv², ns = C₆₆ − ρv², dsum = C₁₂ + C₆₆; s2 is the variable q² of a partial wave; als = √(C₂₂·ms), gas = √(C₆₆·ns).

For a cubic crystal with axes along the cube axes (C₂₂ = C₁₁, C₆₆ = C₄₄): ks = C₄₄/C₁₁, ds = 1 − C₁₂²/C₁₁², z = ρv²/C₁₁, y = ρv²/C₄₄. The value of ds for an isotropic solid is di.
-/

open Real

namespace SurfaceWavesOnAnElasticHalf

/-- With C₂₂ and C₆₆ − ρv² expressed through the decay constants q1 and q2 as stated, the determinant of the equations of motion factors as a quadratic in q² with roots q1² and q2². -/
theorem partial_wave_determinant_factors (e66 q1 q2 ms dsum s2 g22 ns : ℝ) (he66 : 0 < e66) (hq1 : 0 < q1) (hq2 : 0 < q2)
    (hms : 0 < ms) (hdsum : 0 < dsum) (hs2 : 0 < s2)
    (hne : (ms - e66 * q1 ^ 2) * (ms - e66 * q2 ^ 2) ≠ 0)
    (eg22 : g22 = dsum ^ 2 * ms / ((ms - e66 * q1 ^ 2) * (ms - e66 * q2 ^ 2)))
    (ens : ns = g22 * e66 * q1 ^ 2 * q2 ^ 2 / ms) :
    (ms - e66 * s2) * (ns - g22 * s2) + dsum ^ 2 * s2 = g22 * e66 * (s2 - q1 ^ 2) * (s2 - q2 ^ 2) := by
  subst ens eg22
  grind

/-- Written in als and gas, the surface-wave expression q1·q2·(C₂₂·ms − C₁₂²) − ρv²·ms, with q1·q2 = als·gas/(C₂₂·C₆₆), equals als²·gas/(C₂₂·C₆₆) times als + gas − C₆₆²/gas − C₁₂²/als. -/
theorem surface_wave_condition_in_als_and_gas (e22 e12 e66 als gas : ℝ) (he22 : 0 < e22) (he12 : 0 < e12) (he66 : 0 < e66)
    (hals : 0 < als) (hgas : 0 < gas) :
    als * gas / (e22 * e66) * (als ^ 2 - e12 ^ 2) - (e66 - gas ^ 2 / e66) * als ^ 2 / e22 = als ^ 2 * gas / (e22 * e66) * (als + gas - e66 ^ 2 / gas - e12 ^ 2 / als) := by
  field_simp
  ring

/-- The product of C₆₆²/gas + C₁₂²/als and als + gas equals (C₆₆ + C₁₂)² plus the square of C₆₆·als − C₁₂·gas divided by als·gas. -/
theorem product_with_als_add_gas_as_sum_of_squares (e12 e66 als gas : ℝ) (he12 : 0 < e12) (he66 : 0 < e66) (hals : 0 < als) (hgas : 0 < gas) :
    (e66 ^ 2 / gas + e12 ^ 2 / als) * (als + gas) = (e66 + e12) ^ 2 + (e66 * als - e12 * gas) ^ 2 / (als * gas) := by
  field_simp
  ring

/-- For a cubic crystal, the difference between the two sides of the squared surface-wave condition, divided by C₁₁⁵, expands into a polynomial of third degree in z = ρv²/C₁₁. -/
theorem cubic_crystal_secular_polynomial (ks ds z : ℝ) (hks : 0 < ks) (hds : 0 < ds) (hz : 0 < z) :
    ks * z ^ 2 * (1 - z) - (ks - z) * (ds - z) ^ 2 = (1 - ks) * z ^ 3 - 2 * ds * z ^ 2 + ds * (ds + 2 * ks) * z - ks * ds ^ 2 := by
  ring

/-- With the isotropic value of ds and z = ks·y, the cubic-crystal polynomial equals ks³·(1 − ks) times the polynomial y³ − 8y² + (24 − 16ks)·y − 16(1 − ks). -/
theorem isotropic_secular_polynomial (ks y di : ℝ) (hks : 0 < ks) (hy : 0 < y) (edi : di = 1 - (1 - 2 * ks) ^ 2) :
    (1 - ks) * (ks * y) ^ 3 - 2 * di * (ks * y) ^ 2 + di * (di + 2 * ks) * ks * y - ks * di ^ 2 = ks ^ 3 * (1 - ks) * (y ^ 3 - 8 * y ^ 2 + (24 - 16 * ks) * y - 16 * (1 - ks)) := by
  subst edi
  ring

/-- The difference between the two sides of the squared Rayleigh equation, (2 − y)⁴ = 16(1 − y)(1 − ks·y), equals y times the isotropic polynomial of third degree in y. -/
theorem squared_rayleigh_equation_factors (ks y : ℝ) (hks : 0 < ks) (hy : 0 < y) :
    (2 - y) ^ 4 - 16 * (1 - y) * (1 - ks * y) = y * (y ^ 3 - 8 * y ^ 2 + (24 - 16 * ks) * y - 16 * (1 - ks)) := by
  ring

end SurfaceWavesOnAnElasticHalf
